import Mathlib

/-!
# Two algebraic steps for powers of the electron separation in a model of H⁻

H⁻ with a fixed nucleus is modelled by Ψ = Φ·(1 + b ln(r₁₂/a₀)), where Φ ∝ exp(−ζ(r₁+r₂)). Here r₁, r₂ are the electron–nucleus distances, r₁₂ the electron separation, a₀ the Bohr radius, and b, ζ constants. Averages of ln r₁₂ and r₁₂⁻² follow from those of r₁₂^v with real exponent v.

Let r_< and r_> be the smaller and larger radius, and t = r_</r_>. In the Legendre expansion of r₁₂^v, the coefficient of order l is Σⱼ cⱼ r_<^(l+2j) r_>^(v−l−2j), with summation index j. Equating the two electrons' Laplacians of r₁₂^v gives cⱼ₊₁/cⱼ as (v−2l−2j)(v−2j+1), from r_>, divided by (2j+2)(2l+2j+3), from r_<.

Averaging r₁₂^v over Φ² leaves, after integration over the angles and r_>, an integral over t proportional to that of (1−y^(v+2))·t/(1+t)⁴. The substitution variable is y = (1−t)/(1+t), so t = (1−y)/(1+y).
-/

open Real

namespace TwoAlgebraicStepsForPowersOf

/-- For positive real v, j and l, the quotient of Laplacian factors (v−2l−2j)(v−2j+1)/((2j+2)(2l+2j+3)) equals the hypergeometric form (j+l−v/2)(j−(v+1)/2)/((j+1)(j+l+3/2)). -/
theorem legendre_series_coefficient_ratio_in_hypergeometric_form (v j l : ℝ) (hv : 0 < v) (hj : 0 < j) (hl : 0 < l) :
    (v - 2 * l - 2 * j) * (v - 2 * j + 1) / ((2 * j + 2) * (2 * l + 2 * j + 3)) = (j + l - v / 2) * (j - (v + 1) / 2) / ((j + 1) * (j + l + 3 / 2)) := by
  field_simp
  ring

/-- For the radius ratio t = (1−y)/(1+y) with y > 0 and (1+t)⁴ ≠ 0, the weight t/(1+t)⁴ multiplied by −dt/dy equals (1−y²)/8. -/
theorem radius_ratio_weight_under_substitution (y : ℝ) (hy : 0 < y) (hne : (1 + (1 - y) / (1 + y)) ^ 4 ≠ 0) :
    (-((1 - y) / (1 + y))) / (1 + (1 - y) / (1 + y)) ^ 4 * deriv (fun y ↦ (1 - y) / (1 + y)) y = (1 - y ^ 2) / 8 := by
  have hder : HasDerivAt (fun y ↦ (1 - y) / (1 + y)) _ y :=
    ((hasDerivAt_id' _).const_sub 1).fun_div ((hasDerivAt_id' _).const_add 1) (by positivity)
  rw [hder.deriv]
  field_simp
  ring

end TwoAlgebraicStepsForPowersOf
